import Mathlib

/-!
# Copper weight of the valence edge in an O–Cu–O model of CuGaO₂

Delafossite CuGaO₂ is modelled as uncoupled linear O–Cu–O units with independent electrons and filled, orthonormal Cu 3d and O 2p orbitals. The valence edge is the upper (antibonding) level of a two-level σ problem: Cu d(z²) couples to the inversion-even combination of the two oxygen p(z) orbitals.

In the theorems, x = E_d − E_p is the energy of the copper level minus that of the oxygen level. The coupling y = √2·t_σ is positive, where t_σ is the hopping element of one Cu–O bond; the off-diagonal element of the two-level Hamiltonian is −y. Rs = √(x² + 4y²) is the splitting between the antibonding and bonding σ levels, and ws = (1 + x/Rs)/2 is the copper weight of the edge state, so 1 − ws is its total oxygen weight. These expressions for Rs and ws are taken as premises.
-/

open Real

namespace CopperWeightOfTheValenceEdge

/-- The product of the copper weight ws and the oxygen weight 1 − ws of the edge state equals y²/Rs², the squared ratio of the coupling to the level splitting. -/
theorem copper_weight_mul_oxygen_weight_eq_coupling_sq_div_splitting_sq (x y Rs ws : ℝ) (hy : 0 < y) (hne : Rs ≠ 0) (hne1 : Rs ^ 2 ≠ 0)
    (eRs : Rs = √(x ^ 2 + 4 * y ^ 2)) (ews : ws = (1 + x / Rs) / 2) :
    ws * (1 - ws) = y ^ 2 / Rs ^ 2 := by
  subst ews eRs
  grind

/-- At fixed level offset x, the derivative of the copper weight of the edge state with respect to the coupling y is −2xy/Rs³. -/
theorem deriv_copper_weight_wrt_coupling (x y Rs : ℝ) (hy : 0 < y) (hne : √(x ^ 2 + 4 * y ^ 2) ≠ 0) (hne1 : Rs ^ 3 ≠ 0)
    (eRs : Rs = √(x ^ 2 + 4 * y ^ 2)) :
    deriv (fun y ↦ (1 + x / √(x ^ 2 + 4 * y ^ 2)) / 2) y = (-2) * x * y / Rs ^ 3 := by
  subst eRs
  have hder : HasDerivAt (fun y ↦ (1 + x / √(x ^ 2 + 4 * y ^ 2)) / 2) _ y :=
    (((hasDerivAt_const _ x).fun_div (((((hasDerivAt_id' _).fun_pow 2).const_mul 4).const_add (x ^ 2)).sqrt (by positivity)) hne).const_add 1).div_const 2
  rw [hder.deriv]
  ring

end CopperWeightOfTheValenceEdge
